import Mathlib

/-!
# Average run length of a one-sided chart with a two-of-three warning rule

The removal rate of a tungsten polisher is charted on its lower side. Each point falls, independently and with fixed probabilities, in the action zone, in the warning zone (probability w) or elsewhere (probability c). The action zone thus has probability 1 − c − w. The chart signals at a point in the action zone, or when two of the latest three points are in the warning zone. L0 is the average run length, the mean number of points up to and including the signal, for a chart that starts without earlier points. Its formula L0 = (1 + w(1 + c))/D, with D = 1 − c − wc², is taken as given.
-/

open Real

namespace AverageRunLengthOfAOne

/-- The probability that the signal comes from the warning rule, written as 1 minus the action-zone probability times the average run length, equals w²(1 + c)/D. -/
theorem warning_rule_signal_probability_eq (w c D L0 : ℝ) (hw : 0 < w) (hc : 0 < c) (hne : D ≠ 0) (eD : D = 1 - c - w * c ^ 2)
    (eL0 : L0 = (1 + w * (1 + c)) / D) :
    1 - (1 - c - w) * L0 = w ^ 2 * (1 + c) / D := by
  subst eL0 eD
  grind

/-- If the action zone has probability zero, so that c = 1 − w, the formula for the average run length becomes 1/(w²(2 − w)) + 1/w. -/
theorem average_run_length_without_action_zone (w : ℝ) (hw : 0 < w) (hne : 1 - (1 - w) - w * (1 - w) ^ 2 ≠ 0)
    (hne1 : w ^ 2 * (2 - w) ≠ 0) :
    (1 + w * (1 + (1 - w))) / (1 - (1 - w) - w * (1 - w) ^ 2) = 1 / (w ^ 2 * (2 - w)) + 1 / w := by
  grind

end AverageRunLengthOfAOne
